import Mathlib

/-!
# Jahn–Teller doublet E⊗(b₁+b₂): lower sheet and non-adiabatic coupling

An orbital doublet in D₂d symmetry couples to vibrational coordinates Q1 (species b₁) and Q2 (species b₂). In the real diabatic basis |x⟩, |y⟩, the electronic Hamiltonian is U − F1·Q1·τz − F2·Q2·τx, with Pauli matrices τz, τx, positive coupling constants F1, F2, and elastic energy U = (K1·Q1²+K2·Q2²)/2 with positive force constants K1, K2.

The lower adiabatic sheet is Vm = U − rho, where rho = √(F1²Q1²+F2²Q2²) is half the gap between the sheets. The modes have displacements a1 = F1/K1, a2 = F2/K2 and stabilisation energies Ea = F1²/(2K1), Eb = F2²/(2K2). For Ea > Eb, the point (a1, 0) is a minimum of Vm.

Define θ by cosθ = F1·Q1/rho, sinθ = F2·Q2/rho. The lower and upper states are |l⟩ = cos(θ/2)|x⟩+sin(θ/2)|y⟩ and |u⟩ = −sin(θ/2)|x⟩+cos(θ/2)|y⟩. Their non-adiabatic coupling ⟨u|∂l/∂Qi⟩ = ½·∂θ/∂Qi is taken as given; for Q1 ≠ 0, θ equals arctan(F2·Q2/(F1·Q1)) up to a multiple of π.
-/

open Real

namespace JahnTellerDoubletEBB

/-- Where rho ≠ 0, the lower sheet Vm equals ½K1(Q1 − a1·cosθ)² + ½K2(Q2 − a2·sinθ)² − Ea·cos²θ − Eb·sin²θ, with cosθ = F1·Q1/rho and sinθ = F2·Q2/rho. -/
theorem lower_sheet_as_completed_squares (K1 K2 F1 F2 Q1 Q2 Ea Eb U rho Vm a1 a2 : ℝ) (hK1 : 0 < K1) (hK2 : 0 < K2) (hF1 : 0 < F1)
    (hF2 : 0 < F2) (hne : rho ≠ 0) (eEa : Ea = F1 ^ 2 / (2 * K1))
    (eEb : Eb = F2 ^ 2 / (2 * K2)) (eU : U = (K1 * Q1 ^ 2 + K2 * Q2 ^ 2) / 2)
    (erho : rho = √(F1 ^ 2 * Q1 ^ 2 + F2 ^ 2 * Q2 ^ 2)) (eVm : Vm = U - rho)
    (ea1 : a1 = F1 / K1) (ea2 : a2 = F2 / K2) :
    K1 * (Q1 - a1 * F1 * Q1 / rho) ^ 2 / 2 + K2 * (Q2 - a2 * F2 * Q2 / rho) ^ 2 / 2 - Ea * (F1 * Q1 / rho) ^ 2 - Eb * (F2 * Q2 / rho) ^ 2 = Vm := by
  subst ea2 ea1 eVm erho eU eEb eEa
  grind

/-- At the point (Q1, Q2) = (a1, 0), the expression F1·F2·Q1/(2·rho²) for the Q2 component of the non-adiabatic coupling takes the value F2/(4·Ea). -/
theorem transverse_coupling_at_distorted_shape (K1 F1 F2 Ea a1 : ℝ) (hK1 : 0 < K1) (hF1 : 0 < F1) (hF2 : 0 < F2)
    (hne : 2 * (√(F1 ^ 2 * a1 ^ 2 + F2 ^ 2 * 0 ^ 2)) ^ 2 ≠ 0) (eEa : Ea = F1 ^ 2 / (2 * K1))
    (ea1 : a1 = F1 / K1) :
    F1 * F2 * a1 / (2 * (√(F1 ^ 2 * a1 ^ 2 + F2 ^ 2 * 0 ^ 2)) ^ 2) = F2 / (4 * Ea) := by
  subst ea1 eEa
  grind

end JahnTellerDoubletEBB
